import Mathlib

/-!
# Incorporation of As₄ on GaAs from a mobile precursor

As₄ arrives on Ga-rich GaAs(001) at flux Js (molecules per area and time) and enters a mobile precursor state of uniform areal density n. Precursors desorb at rate kds·n. Pair reactions occur at rate k2s·n², each removing two molecules and incorporating one molecule's arsenic. Ga is always available, and kds and k2s are constant. Thus dn/dt = Js − kds·n − 2·k2s·n².

The theorems take the following expressions as given. The dimensionless flux, written xs or xx, is 8·k2s·Js/kds², and ys = √(1+xx). The steady density is ns = kds·(ys−1)/(4·k2s). The steady fraction S of arriving arsenic that is incorporated is Sdef = k2s·ns²/Js or, in terms of xs, Sx = 1/2 − (√(1+xs)−1)/xs. The relaxation time is taus = 1/(kds·ys), and lam is a positive scaling factor.
-/

open Real

namespace IncorporationOfAsOnGaasFrom

/-- For positive dimensionless flux xs, the incorporated fraction equals 1/2 − 1/(1 + √(1+xs)). -/
theorem incorporated_fraction_eq_half_minus_reciprocal (xs Sx : ℝ) (hxs : 0 < xs) (eSx : Sx = 1 / 2 - (√(1 + xs) - 1) / xs) :
    Sx = 1 / 2 - 1 / (1 + √(1 + xs)) := by
  subst eSx
  grind

/-- For positive dimensionless flux xs, the incorporated fraction equals (y − 1)/(2(y + 1)), where y = √(1+xs). -/
theorem incorporated_fraction_eq_half_ratio (xs Sx : ℝ) (hxs : 0 < xs) (eSx : Sx = 1 / 2 - (√(1 + xs) - 1) / xs) :
    Sx = (√(1 + xs) - 1) / (2 * (√(1 + xs) + 1)) := by
  subst eSx
  grind

/-- For positive dimensionless flux xs, the incorporated fraction equals xs/(2(1 + √(1+xs))²). -/
theorem incorporated_fraction_eq_flux_over_twice_square (xs Sx : ℝ) (hxs : 0 < xs) (eSx : Sx = 1 / 2 - (√(1 + xs) - 1) / xs) :
    Sx = xs / (2 * (1 + √(1 + xs)) ^ 2) := by
  subst eSx
  grind

/-- At fixed rate constants, the derivative of the steady precursor density with respect to the flux Js is 1/(kds·ys). -/
theorem steady_density_derivative_with_respect_to_flux (Js kds k2s xx ys : ℝ) (hJs : 0 < Js) (hkds : 0 < kds) (hk2s : 0 < k2s)
    (exx : xx = 8 * k2s * Js / kds ^ 2) (eys : ys = √(1 + xx)) :
    deriv (fun Js ↦ kds * (√(1 + 8 * k2s * Js / kds ^ 2) - 1) / (4 * k2s)) Js = 1 / (kds * ys) := by
  subst eys exx
  have hder : HasDerivAt (fun Js ↦ kds * (√(1 + 8 * k2s * Js / kds ^ 2) - 1) / (4 * k2s)) _ Js :=
    (((((((hasDerivAt_id' _).const_mul (8 * k2s)).div_const (kds ^ 2)).const_add 1).sqrt (by positivity)).sub_const 1).const_mul kds).div_const (4 * k2s)
  rw [hder.deriv]
  field_simp
  ring

/-- The positive dimensionless flux xs that gives an incorporated fraction Sx ≠ 1/2 equals 8·Sx/(1 − 2·Sx)². -/
theorem dimensionless_flux_from_incorporated_fraction (xs Sx : ℝ) (hxs : 0 < xs) (hne : (1 - 2 * Sx) ^ 2 ≠ 0)
    (eSx : Sx = 1 / 2 - (√(1 + xs) - 1) / xs) :
    8 * Sx / (1 - 2 * Sx) ^ 2 = xs := by
  subst eSx
  grind

/-- The expression ns·(1 − exp(−t/τ))/(1 + 2S·exp(−t/τ)) for the transient precursor density, with τ the relaxation time and S the steady incorporated fraction, is zero at t = 0. -/
theorem transient_density_expression_vanishes_at_time_zero (Js kds k2s : ℝ) (hJs : 0 < Js) (hkds : 0 < kds) (hk2s : 0 < k2s)
    (hne : 1 + 2 * (k2s * (kds * (√(1 + 8 * k2s * Js / kds ^ 2) - 1) / (4 * k2s)) ^ 2 / Js) * exp ((-0) / (1 / (kds * √(1 + 8 * k2s * Js / kds ^ 2)))) ≠ 0) :
    kds * (√(1 + 8 * k2s * Js / kds ^ 2) - 1) / (4 * k2s) * (1 - exp ((-0) / (1 / (kds * √(1 + 8 * k2s * Js / kds ^ 2))))) / (1 + 2 * (k2s * (kds * (√(1 + 8 * k2s * Js / kds ^ 2) - 1) / (4 * k2s)) ^ 2 / Js) * exp ((-0) / (1 / (kds * √(1 + 8 * k2s * Js / kds ^ 2))))) = 0 := by
  norm_num

/-- At fixed flux, replacing kds by lam·kds and k2s by lam²·k2s leaves the steady incorporated fraction unchanged. -/
theorem incorporated_fraction_invariant_under_rate_scaling (Js kds k2s lam xx ys ns Sdef : ℝ) (hJs : 0 < Js) (hkds : 0 < kds) (hk2s : 0 < k2s)
    (hlam : 0 < lam) (exx : xx = 8 * k2s * Js / kds ^ 2) (eys : ys = √(1 + xx))
    (ens : ns = kds * (ys - 1) / (4 * k2s)) (eSdef : Sdef = k2s * ns ^ 2 / Js) :
    lam ^ 2 * k2s * (lam * kds * (√(1 + 8 * (lam ^ 2 * k2s) * Js / (lam * kds) ^ 2) - 1) / (4 * (lam ^ 2 * k2s))) ^ 2 / Js = Sdef := by
  subst eSdef ens eys exx
  field_simp

/-- At fixed flux, replacing kds by lam·kds and k2s by lam²·k2s divides the relaxation time by lam. -/
theorem rate_scaling_divides_relaxation_time (Js kds k2s lam xx ys taus : ℝ) (hJs : 0 < Js) (hkds : 0 < kds) (hk2s : 0 < k2s)
    (hlam : 0 < lam) (exx : xx = 8 * k2s * Js / kds ^ 2) (eys : ys = √(1 + xx))
    (etaus : taus = 1 / (kds * ys)) :
    1 / (lam * kds * √(1 + 8 * (lam ^ 2 * k2s) * Js / (lam * kds) ^ 2)) = taus / lam := by
  subst etaus eys exx
  field_simp

end IncorporationOfAsOnGaasFrom
